import Mathlib

/-!
# Continuity relation and spectral form of the density response: two algebraic steps

Carriers of mass mb respond to a weak potential energy varying as exp(iq·r − iωt). Here q is the wave number, w is the angular frequency ω, taken real and positive, and hb is ħ.

The first theorem concerns one free carrier with wave number k along q. The velocities u1 = ħ(k + q/2)/mb and u2 = ħ(k − q/2)/mb belong to the transitions between k and k + q and between k − q and k, with energy differences ħq·u1 and ħq·u2. chinn and chijn are this carrier's contributions to the density response and the longitudinal particle-current response, without occupation and volume factors; their expressions are assumed.

In the second theorem, en is an excitation energy E. The spectral weight of the density response is odd in E, so the terms at E and −E enter with opposite signs.
-/

open Real

namespace ContinuityRelationAndSpectralFormOf

/-- For positive q, k, ω, ħ and mb and nonzero denominators, the free-carrier terms chinn = 1/(ħω − ħq·u1) − 1/(ħω − ħq·u2) and chijn = u1/(ħω − ħq·u1) − u2/(ħω − ħq·u2) satisfy the continuity relation ω·chinn = q·chijn. -/
theorem free_carrier_response_satisfies_continuity (q k w hb mb u1 u2 chijn chinn : ℝ) (hq : 0 < q) (hk : 0 < k) (hw : 0 < w) (hhb : 0 < hb)
    (hmb : 0 < mb) (hne : hb * w - hb * q * u1 ≠ 0) (hne1 : hb * w - hb * q * u2 ≠ 0)
    (eu1 : u1 = hb * (k + q / 2) / mb) (eu2 : u2 = hb * (k - q / 2) / mb)
    (echijn : chijn = u1 / (hb * w - hb * q * u1) - u2 / (hb * w - hb * q * u2))
    (echinn : chinn = 1 / (hb * w - hb * q * u1) - 1 / (hb * w - hb * q * u2)) :
    w * chinn = q * chijn := by
  subst echinn echijn eu2 eu1
  grind

/-- For positive ω, ħ and E with ħω ≠ E, the spectral terms at E and −E combine as 1/(ħω − E) − 1/(ħω + E) = −2E/(E² − ħ²ω²). -/
theorem spectral_terms_at_opposite_energies_combine (w hb en : ℝ) (hw : 0 < w) (hhb : 0 < hb) (hen : 0 < en) (hne : hb * w - en ≠ 0)
    (hne1 : en ^ 2 - hb ^ 2 * w ^ 2 ≠ 0) :
    1 / (hb * w - en) - 1 / (hb * w + en) = (-2) * en / (en ^ 2 - hb ^ 2 * w ^ 2) := by
  field_simp
  ring

end ContinuityRelationAndSpectralFormOf
